import Mathlib

/-!
# Mobility and diffusion in a lattice gas with attraction

Particles such as hydrogen in palladium occupy identical interstitial sites of a rigid lattice, at most one per site, with random mixing and a mean-field attraction. The occupancy is th, and the attraction contributes −w·th to a particle's energy. KT is the Boltzmann constant times the temperature.

Particles jump between adjacent lattice planes a distance ls apart. The jump rate is Gs·exp(ΔE/(2·KT)), where ΔE is the energy drop in the jump, times the probability that the target site is empty. cs is the number of sites per volume, fo the external force on each particle, and g the spatial derivative of the occupancy; with a gradient, th is the occupancy midway between the planes.

For the case without attraction, B0·(1 − prof) is the mobility (drift velocity per force), and prof is the occupancy at distance x, along the force, from the point of half occupancy.
-/

open Real

namespace MobilityAndDiffusionInALattice

/-- The occupancy times the derivative of the chemical potential (in units of KT, without the constant site energy) with respect to occupancy is 1/(1 − th) − w·th/KT. -/
theorem thermodynamic_factor_of_lattice_gas_with_attraction (th w KT : ℝ) (hth : 0 < th) (hw : 0 < w) (hKT : 0 < KT) (hne : 1 - th ≠ 0) :
    th * deriv (fun th ↦ log (th / (1 - th)) - w * th / KT) th = 1 / (1 - th) - w * th / KT := by
  have hder : HasDerivAt (fun th ↦ log (th / (1 - th)) - w * th / KT) _ th :=
    (((hasDerivAt_id' _).fun_div ((hasDerivAt_id' _).const_sub 1) hne).log (by positivity)).fun_sub (((hasDerivAt_id' _).const_mul w).div_const KT)
  rw [hder.deriv]
  field_simp
  ring

/-- At uniform occupancy, the derivative of the net jump flux with respect to the force, taken at zero force, is cs·th·(1 − th)·Gs·ls²/KT. -/
theorem linear_response_of_jump_flux_to_force (th KT cs ls Gs : ℝ) (hth : 0 < th) (hKT : 0 < KT) (hcs : 0 < cs) (hls : 0 < ls)
    (hGs : 0 < Gs) :
    deriv (fun fo ↦ cs * ls * Gs * th * (1 - th) * (exp (fo * ls / (2 * KT)) - exp ((-fo) * ls / (2 * KT)))) 0 = cs * th * (1 - th) * Gs * ls ^ 2 / KT := by
  have hder : HasDerivAt (fun fo ↦ cs * ls * Gs * th * (1 - th) * (exp (fo * ls / (2 * KT)) - exp ((-fo) * ls / (2 * KT)))) _ 0 :=
    ((((hasDerivAt_id' _).mul_const ls).div_const (2 * KT)).exp.fun_sub (((hasDerivAt_id' _).fun_neg.mul_const ls).div_const (2 * KT)).exp).const_mul (cs * ls * Gs * th * (1 - th))
  rw [hder.deriv]
  simp
  ring

/-- For the occupancy profile 1/(1 + exp(−fo·x/KT)) under a uniform force, the drift flux per site density with mobility B0·(1 − prof) equals the diffusion coefficient B0·KT times the occupancy gradient. -/
theorem drift_balances_diffusion_without_attraction (KT B0 fo x prof : ℝ) (hKT : 0 < KT) (hB0 : 0 < B0) (hfo : 0 < fo) (hx : 0 < x)
    (eprof : prof = 1 / (1 + exp ((-fo) * x / KT))) :
    prof * B0 * (1 - prof) * fo = B0 * KT * deriv (fun x ↦ 1 / (1 + exp ((-fo) * x / KT))) x := by
  subst eprof
  have hder : HasDerivAt (fun x ↦ 1 / (1 + exp ((-fo) * x / KT))) _ x :=
    (hasDerivAt_const _ 1).fun_div ((((hasDerivAt_id' _).const_mul (-fo)).div_const KT).exp.const_add 1) (by positivity)
  rw [hder.deriv]
  field_simp
  ring

/-- Without an external force, the derivative of the net jump flux with respect to the occupancy gradient, taken at zero gradient, is −cs·Gs·ls²·(1 − w·th·(1 − th)/KT). -/
theorem linear_response_of_jump_flux_to_occupancy_gradient (th w KT cs ls Gs : ℝ) (hth : 0 < th) (hw : 0 < w) (hKT : 0 < KT) (hcs : 0 < cs)
    (hls : 0 < ls) (hGs : 0 < Gs) :
    deriv (fun g ↦ cs * ls * Gs * ((th - g * ls / 2) * (1 - (th + g * ls / 2)) * exp (w * g * ls / (2 * KT)) - (th + g * ls / 2) * (1 - (th - g * ls / 2)) * exp ((-w) * g * ls / (2 * KT)))) 0 = (-cs) * Gs * ls ^ 2 * (1 - w * th * (1 - th) / KT) := by
  have hder : HasDerivAt (fun g ↦ cs * ls * Gs * ((th - g * ls / 2) * (1 - (th + g * ls / 2)) * exp (w * g * ls / (2 * KT)) - (th + g * ls / 2) * (1 - (th - g * ls / 2)) * exp ((-w) * g * ls / (2 * KT)))) _ 0 :=
    (((((((hasDerivAt_id' _).mul_const ls).div_const 2).const_sub th).fun_mul (((((hasDerivAt_id' _).mul_const ls).div_const 2).const_add th).const_sub 1)).fun_mul ((((hasDerivAt_id' _).const_mul w).mul_const ls).div_const (2 * KT)).exp).fun_sub ((((((hasDerivAt_id' _).mul_const ls).div_const 2).const_add th).fun_mul (((((hasDerivAt_id' _).mul_const ls).div_const 2).const_sub th).const_sub 1)).fun_mul ((((hasDerivAt_id' _).const_mul (-w)).mul_const ls).div_const (2 * KT)).exp)).const_mul (cs * ls * Gs)
  rw [hder.deriv]
  simp
  ring

/-- The product of the occupied and empty site fractions, th·(1 − th), falls short of 1/4 by the square of the difference between th and 1/2. -/
theorem occupancy_product_deficit_from_one_quarter (th : ℝ) (hth : 0 < th) :
    1 / 4 - th * (1 - th) = (th - 1 / 2) ^ 2 := by
  ring

end MobilityAndDiffusionInALattice
